import Mathlib

/-!
# Adatom attachment at the two steps bounding a terrace

Atoms are deposited on a stepped surface descending to the right, and diffuse to the steps without desorption or nucleation. ceq is the equilibrium adatom density per area.

At a single step, a is the spacing of atomic rows, nu the hopping rate between rows in each direction, nus the rate of entering the step from the last row, cr the density in that row, cs the density extrapolated linearly to the step, and J the flow into the step per step length.

On a terrace of width w, y is the distance from the left step, flux the deposited atoms per area and time, and D the diffusion coefficient. dp and dm are the attachment lengths at the left and right step. flux·fp and flux·fm are the flows into these steps per step length. gp and gm are the derivatives of fp and fm with respect to w at w = L, the equal-spacing width.
-/

open Real

namespace AdatomAttachmentAtTheTwoSteps

/-- The flow J into the step equals the diffusion coefficient a²·nu divided by the attachment length a·(nu/nus − 1), times the excess density cs − ceq. The attachment length is taken to be nonzero. -/
theorem step_flow_eq_diffusion_over_attachment_length (ceq nu nus a J cr cs : ℝ) (hceq : 0 < ceq) (hnu : 0 < nu) (hnus : 0 < nus) (ha : 0 < a)
    (hJ : 0 < J) (hne : a * (nu / nus - 1) ≠ 0) (ecr : cr = ceq + J / (a * nus))
    (ecs : cs = cr - J / (a * nu)) :
    a ^ 2 * nu * (cs - ceq) / (a * (nu / nus - 1)) = J := by
  subst ecs ecr
  grind

/-- For the parabolic density profile on the terrace, the diffusive flow into the left step equals D/dp times the excess of the density there over ceq. -/
theorem density_profile_satisfies_left_boundary_law (w dp dm flux D ceq : ℝ) (hw : 0 < w) (hdp : 0 < dp) (hdm : 0 < dm) (hflux : 0 < flux)
    (hD : 0 < D) (hceq : 0 < ceq) :
    D * deriv (fun y ↦ ceq + flux * w * (w + 2 * dm) / (2 * D * (w + dp + dm)) * (dp + y) - flux * y ^ 2 / (2 * D)) 0 = D / dp * (ceq + flux * w * (w + 2 * dm) / (2 * D * (w + dp + dm)) * (dp + 0) - flux * 0 ^ 2 / (2 * D) - ceq) := by
  have hder : HasDerivAt (fun y ↦ ceq + flux * w * (w + 2 * dm) / (2 * D * (w + dp + dm)) * (dp + y) - flux * y ^ 2 / (2 * D)) _ 0 :=
    ((((hasDerivAt_id' _).const_add dp).const_mul (flux * w * (w + 2 * dm) / (2 * D * (w + dp + dm)))).const_add ceq).fun_sub ((((hasDerivAt_id' _).fun_pow 2).const_mul flux).div_const (2 * D))
  rw [hder.deriv]
  field_simp
  ring

/-- For the same profile, the diffusive flow into the right step equals D/dm times the excess of the density there over ceq. -/
theorem density_profile_satisfies_right_boundary_law (w dp dm flux D ceq : ℝ) (hw : 0 < w) (hdp : 0 < dp) (hdm : 0 < dm) (hflux : 0 < flux)
    (hD : 0 < D) (hceq : 0 < ceq) :
    -(D * deriv (fun y ↦ ceq + flux * w * (w + 2 * dm) / (2 * D * (w + dp + dm)) * (dp + y) - flux * y ^ 2 / (2 * D)) w) = D / dm * (ceq + flux * w * (w + 2 * dm) / (2 * D * (w + dp + dm)) * (dp + w) - flux * w ^ 2 / (2 * D) - ceq) := by
  have hder : HasDerivAt (fun y ↦ ceq + flux * w * (w + 2 * dm) / (2 * D * (w + dp + dm)) * (dp + y) - flux * y ^ 2 / (2 * D)) _ w :=
    ((((hasDerivAt_id' _).const_add dp).const_mul (flux * w * (w + 2 * dm) / (2 * D * (w + dp + dm)))).const_add ceq).fun_sub ((((hasDerivAt_id' _).fun_pow 2).const_mul flux).div_const (2 * D))
  rw [hder.deriv]
  field_simp
  ring

/-- The density profile gives a diffusive flow into the left step of flux·fp, with fp = w(w + 2dm) / (2(w + dp + dm)). -/
theorem flow_to_left_step (w dp dm flux D ceq fp : ℝ) (hw : 0 < w) (hdp : 0 < dp) (hdm : 0 < dm) (hflux : 0 < flux)
    (hD : 0 < D) (hceq : 0 < ceq) (efp : fp = w * (w + 2 * dm) / (2 * (w + dp + dm))) :
    D * deriv (fun y ↦ ceq + flux * w * (w + 2 * dm) / (2 * D * (w + dp + dm)) * (dp + y) - flux * y ^ 2 / (2 * D)) 0 = flux * fp := by
  subst efp
  have hder : HasDerivAt (fun y ↦ ceq + flux * w * (w + 2 * dm) / (2 * D * (w + dp + dm)) * (dp + y) - flux * y ^ 2 / (2 * D)) _ 0 :=
    ((((hasDerivAt_id' _).const_add dp).const_mul (flux * w * (w + 2 * dm) / (2 * D * (w + dp + dm)))).const_add ceq).fun_sub ((((hasDerivAt_id' _).fun_pow 2).const_mul flux).div_const (2 * D))
  rw [hder.deriv]
  field_simp
  ring

/-- The density profile gives a diffusive flow into the right step of flux·fm, with fm = w(w + 2dp) / (2(w + dp + dm)). -/
theorem flow_to_right_step (w dp dm flux D ceq fm : ℝ) (hw : 0 < w) (hdp : 0 < dp) (hdm : 0 < dm) (hflux : 0 < flux)
    (hD : 0 < D) (hceq : 0 < ceq) (efm : fm = w * (w + 2 * dp) / (2 * (w + dp + dm))) :
    -(D * deriv (fun y ↦ ceq + flux * w * (w + 2 * dm) / (2 * D * (w + dp + dm)) * (dp + y) - flux * y ^ 2 / (2 * D)) w) = flux * fm := by
  subst efm
  have hder : HasDerivAt (fun y ↦ ceq + flux * w * (w + 2 * dm) / (2 * D * (w + dp + dm)) * (dp + y) - flux * y ^ 2 / (2 * D)) _ w :=
    ((((hasDerivAt_id' _).const_add dp).const_mul (flux * w * (w + 2 * dm) / (2 * D * (w + dp + dm)))).const_add ceq).fun_sub ((((hasDerivAt_id' _).fun_pow 2).const_mul flux).div_const (2 * D))
  rw [hder.deriv]
  field_simp
  ring

/-- The shares fp and fm of the two steps add up to the terrace width w. -/
theorem step_shares_sum_to_terrace_width (w dp dm fm fp : ℝ) (hw : 0 < w) (hdp : 0 < dp) (hdm : 0 < dm)
    (efm : fm = w * (w + 2 * dp) / (2 * (w + dp + dm)))
    (efp : fp = w * (w + 2 * dm) / (2 * (w + dp + dm))) :
    fp + fm = w := by
  subst efp efm
  field_simp
  ring

/-- The derivative gp of the left step's share with respect to the terrace width, taken at width L, is 1/2 plus (dm² − dp²) / (2(L + dp + dm)²). -/
theorem left_step_share_slope_at_equal_spacing (dp dm L gp : ℝ) (hdp : 0 < dp) (hdm : 0 < dm) (hL : 0 < L)
    (egp : gp = deriv (fun w ↦ w * (w + 2 * dm) / (2 * (w + dp + dm))) L) :
    gp = 1 / 2 + (dm ^ 2 - dp ^ 2) / (2 * (L + dp + dm) ^ 2) := by
  subst egp
  have hder : HasDerivAt (fun w ↦ w * (w + 2 * dm) / (2 * (w + dp + dm))) _ L :=
    ((hasDerivAt_id' _).fun_mul ((hasDerivAt_id' _).add_const (2 * dm))).fun_div ((((hasDerivAt_id' _).add_const dp).add_const dm).const_mul 2) (by positivity)
  rw [hder.deriv]
  field_simp
  ring

/-- The derivative gm of the right step's share with respect to the terrace width, taken at width L, is 1/2 minus (dm² − dp²) / (2(L + dp + dm)²). -/
theorem right_step_share_slope_at_equal_spacing (dp dm L gm : ℝ) (hdp : 0 < dp) (hdm : 0 < dm) (hL : 0 < L)
    (egm : gm = deriv (fun w ↦ w * (w + 2 * dp) / (2 * (w + dp + dm))) L) :
    gm = 1 / 2 - (dm ^ 2 - dp ^ 2) / (2 * (L + dp + dm) ^ 2) := by
  subst egm
  have hder : HasDerivAt (fun w ↦ w * (w + 2 * dp) / (2 * (w + dp + dm))) _ L :=
    ((hasDerivAt_id' _).fun_mul ((hasDerivAt_id' _).add_const (2 * dp))).fun_div ((((hasDerivAt_id' _).add_const dp).add_const dm).const_mul 2) (by positivity)
  rw [hder.deriv]
  field_simp
  ring

end AdatomAttachmentAtTheTwoSteps
